import Mathlib

/-!
# Two phonon drifts in graphite: separate and common drift conductivities

Phonons carry heat along x in graphite, modelled as decoupled layers. The trial solution of the linearised Boltzmann equation combines two drifts, q_x on the flexural branch (1) and q_x on the in-plane branches (2). x1, x2 are their overlaps with the source term ħωv_x n(n+1)/(k_BT²), n being the Bose occupation. R1, R2 are their diagonal elements of resistive scattering, which does not mix the groups. kS and kC are the conductivities for separate drifts and for one common drift, divided by k_BT²/V (V volume).

For the slope, ω = bq² (flexural) and ω = v_L q, v_T q (in-plane) at all q, and the resistive rate is |group velocity|/L with one length L. Momentum-conserving scattering has the element −lam·R2 between the drifts, lam constant. With t = √(b k_BT/(ħv_L²)) and fixed v_T/v_L, x2/x1 = al·t² and R2/R1 = be·t³.
-/

open Real

namespace TwoPhononDriftsInGraphiteSeparate

/-- The separate-drift conductivity minus the common-drift conductivity, both divided by k_BT²/V, equals (x1·R2 − x2·R1)²/(R1·R2·(R1 + R2)). -/
theorem separate_minus_common_drift_conductivity (x1 x2 R1 R2 kC kS : ℝ) (hx1 : 0 < x1) (hx2 : 0 < x2) (hR1 : 0 < R1) (hR2 : 0 < R2)
    (ekC : kC = (x1 + x2) ^ 2 / (R1 + R2)) (ekS : kS = x1 ^ 2 / R1 + x2 ^ 2 / R2) :
    kS - kC = (x1 * R2 - x2 * R1) ^ 2 / (R1 * R2 * (R1 + R2)) := by
  subst ekS ekC
  field_simp
  ring

/-- The two-drift conductivity, divided by that of the separate flexural drift, has the derivative al²/(be·(1 + lam)) with respect to t at t = 0. -/
theorem deriv_two_drift_conductivity_ratio_at_zero (al be lam : ℝ) (hal : 0 < al) (hbe : 0 < be) (hlam : 0 < lam)
    (hne : 1 + lam * (1 + be * 0 ^ 3) ≠ 0) :
    deriv (fun t ↦ (1 + al ^ 2 * t / be + lam * (1 + al * t ^ 2) ^ 2) / (1 + lam * (1 + be * t ^ 3))) 0 = al ^ 2 / (be * (1 + lam)) := by
  have hder : HasDerivAt (fun t ↦ (1 + al ^ 2 * t / be + lam * (1 + al * t ^ 2) ^ 2) / (1 + lam * (1 + be * t ^ 3))) _ 0 :=
    (((((hasDerivAt_id' _).const_mul (al ^ 2)).div_const be).const_add 1).fun_add ((((((hasDerivAt_id' _).fun_pow 2).const_mul al).const_add 1).fun_pow 2).const_mul lam)).fun_div ((((((hasDerivAt_id' _).fun_pow 3).const_mul be).const_add 1).const_mul lam).const_add 1) (by positivity)
  rw [hder.deriv]
  field_simp
  ring

end TwoPhononDriftsInGraphiteSeparate
